import Mathlib

/-!
# TR-BDF2 for a decaying photodiode current: error coefficient and step factor

After a light pulse, a linearised photodiode obeys dy/dt = Jy, with J constant and diagonalisable. A TR-BDF2 step h consists of a trapezoidal stage of length g·h (0 < g < 1) and a BDF2 stage. These invert 1 − ahJ and 1 − bhJ, where a = g/2 and b = (1 − g)/(2 − g). A mode with eigenvalue λ is multiplied per step by R = (1 + (1 − a − b)z)/((1 − az)(1 − bz)), z = λh. The z³ coefficient of R − exp(z) is taken as given: K = 1/3 − (a + b)/2.

At g = gs = 2 − √2, K equals Ks = 1/√2 − 2/3, a and b equal ast = 1 − 1/√2, and 1 − a − b equals nst = √2 − 1. For decay time τ, w = τ/h = −1/z, and W abbreviates (w − nst)/(w + ast)².
-/

open Real

namespace TrBdfForADecayingPhotodiode

/-- For g > 0 and g ≠ 2, the coefficients a and b of the two stages satisfy (1 − a)(1 − b) = 1/2. -/
theorem stage_coefficient_complements_product_eq_half (g a b : ℝ) (hg : 0 < g) (hne : 2 - g ≠ 0) (ea : a = g / 2) (eb : b = (1 - g) / (2 - g)) :
    (1 - a) * (1 - b) = 1 / 2 := by
  subst eb ea
  field_simp
  ring

/-- For g > 0 and g ≠ 2, the cubic error coefficient K = 1/3 − (a + b)/2 equals (3g² − 4g + 2)/(12(2 − g)). -/
theorem cubic_error_coefficient_in_terms_of_stage_fraction (g a b K : ℝ) (hg : 0 < g) (hne : 2 - g ≠ 0) (hne1 : 12 * (2 - g) ≠ 0) (ea : a = g / 2)
    (eb : b = (1 - g) / (2 - g)) (eK : K = 1 / 3 - (a + b) / 2) :
    K = (3 * g ^ 2 - 4 * g + 2) / (12 * (2 - g)) := by
  subst eK eb ea
  field_simp
  ring

/-- For g > 0 and g ≠ 2, the difference between the cubic error coefficient K and Ks = 1/√2 − 2/3 is (g − gs)²/(4(2 − g)), where gs = 2 − √2. -/
theorem cubic_error_coefficient_excess (g a b K Ks gs : ℝ) (hg : 0 < g) (hne : 2 - g ≠ 0) (hne1 : 4 * (2 - g) ≠ 0)
    (ea : a = g / 2) (eb : b = (1 - g) / (2 - g)) (eK : K = 1 / 3 - (a + b) / 2)
    (eKs : Ks = 1 / √2 - 2 / 3) (egs : gs = 2 - √2) :
    K - Ks = (g - gs) ^ 2 / (4 * (2 - g)) := by
  subst egs eKs eK eb ea
  grind

/-- For a decaying mode with w = τ/h > 0, the factor per step at g = gs, (1 − (√2 − 1)/w)/(1 + (1 − 1/√2)/w)², equals w·W. -/
theorem step_factor_in_terms_of_decay_time_over_step (w ast nst W : ℝ) (hw : 0 < w) (hne : (w + ast) ^ 2 ≠ 0)
    (hne1 : (1 + (1 - 1 / √2) * (1 / w)) ^ 2 ≠ 0) (east : ast = 1 - 1 / √2)
    (enst : nst = √2 - 1) (eW : W = (w - nst) / (w + ast) ^ 2) :
    w * W = (1 - (√2 - 1) * (1 / w)) / (1 + (1 - 1 / √2) * (1 / w)) ^ 2 := by
  subst eW enst east
  field_simp

end TrBdfForADecayingPhotodiode
